import Mathlib

/-!
# Two steps toward the plasmon dispersion of the uniform electron gas

The plasmon dispersion of the uniform electron gas at zero temperature can be derived from the density response or from the momentum balance. Both routes use the non-interacting gas, with electron density n, electron mass m and Fermi velocity v_F.

Its Lindhard response function averages a difference of two fractions over the Fermi sphere. In these, w is the angular frequency ω; d is q·v_x, the wave number q times an electron's velocity component along the wave; and cc is the recoil frequency ħq²/(2m).

In the mechanical route the gas is stretched uniformly along x by the factor 1 + s, where s is the strain. Here nn is the unstretched mass density n·m and bb is v_F. The xx component of the pressure is taken to be P₀/(1 + s)³, with P₀ = nn·bb²/5. Minus its derivative with respect to s at s = 0 is the longitudinal modulus.
-/

open Real

namespace TwoStepsTowardThePlasmonDispersion

/-- For positive ω, q·v_x and recoil frequency ω_r, and nonzero denominators, the difference 1/(ω − q·v_x − ω_r) − 1/(ω − q·v_x + ω_r) in the Lindhard function equals 2ω_r/((ω − q·v_x)² − ω_r²). -/
theorem lindhard_terms_on_common_denominator (w cc d : ℝ) (hw : 0 < w) (hcc : 0 < cc) (hd : 0 < d) (hne : w - d - cc ≠ 0)
    (hne1 : w - d + cc ≠ 0) (hne2 : (w - d) ^ 2 - cc ^ 2 ≠ 0) :
    1 / (w - d - cc) - 1 / (w - d + cc) = 2 * cc / ((w - d) ^ 2 - cc ^ 2) := by
  field_simp
  ring

/-- Minus the derivative of the pressure component (n·m·v_F²/5)/(1 + s)³ with respect to the strain s, taken at s = 0, equals (3/5)·n·m·v_F². -/
theorem free_fermion_longitudinal_modulus_from_stretched_pressure (bb nn : ℝ) (hbb : 0 < bb) (hnn : 0 < nn) (hne : (1 + 0) ^ 3 ≠ 0) :
    -deriv (fun s ↦ nn * bb ^ 2 / 5 / (1 + s) ^ 3) 0 = 3 * nn * bb ^ 2 / 5 := by
  have hder : HasDerivAt (fun s ↦ nn * bb ^ 2 / 5 / (1 + s) ^ 3) _ 0 :=
    (hasDerivAt_const _ (nn * bb ^ 2 / 5)).fun_div (((hasDerivAt_id' _).const_add 1).fun_pow 3) (by positivity)
  rw [hder.deriv]
  ring

end TwoStepsTowardThePlasmonDispersion
